import Mathlib

/-!
# Radial Dirac equations for Coulomb s₁/₂ states: bilinear combinations and radial moments

An electron in an s₁/₂ state (κ = −1) obeys the Dirac equation in the potential −zz/r of a fixed point nucleus, with ħ = mₑ = c = 1. Here r is the radius, zz = Zα, and En is the energy including rest energy; all three are assumed positive. The real numbers u and v are the values at r of the large and small radial components G and F; dG and dF stand for dG/dr and dF/dr. The radial equations are premises:

dG = u/r + (1 + En + zz/r)v,
dF = −v/r + (1 − En − zz/r)u.

Define P = G² + F² (the radial density), S = G² − F² and T = 2GF. The real variables Pn, Sn, Tn stand for their moments ∫₀^∞ rⁿ(…)dr of order n > 0, and Tnext for the moment of T of order n + 1. The identities are algebraic.
-/

open Real

namespace RadialDiracEquationsForCoulombS

/-- Given the radial Dirac equations, 2u·dG + 2v·dF, the product-rule expression for dP/dr, equals 2S/r + 2T, where S = u² − v² and T = 2uv. -/
theorem radial_density_derivative (r zz En u v dF dG : ℝ) (hr : 0 < r) (hzz : 0 < zz) (hEn : 0 < En)
    (edF : dF = (-v) / r + (1 - En - zz / r) * u) (edG : dG = u / r + (1 + En + zz / r) * v) :
    2 * u * dG + 2 * v * dF = 2 * (u ^ 2 - v ^ 2) / r + 2 * (2 * u * v) := by
  subst edG edF
  ring

/-- Given the radial Dirac equations, 2u·dG − 2v·dF, the product-rule expression for dS/dr, equals 2P/r + 2(En + zz/r)T, where P = u² + v² and T = 2uv. -/
theorem difference_of_squares_derivative (r zz En u v dF dG : ℝ) (hr : 0 < r) (hzz : 0 < zz) (hEn : 0 < En)
    (edF : dF = (-v) / r + (1 - En - zz / r) * u) (edG : dG = u / r + (1 + En + zz / r) * v) :
    2 * u * dG - 2 * v * dF = 2 * (u ^ 2 + v ^ 2) / r + 2 * (En + zz / r) * (2 * u * v) := by
  subst edG edF
  ring

/-- Given the radial Dirac equations, 2v·dG + 2u·dF, the product-rule expression for dT/dr, equals 2P − 2(En + zz/r)S, where P = u² + v² and S = u² − v². -/
theorem cross_term_derivative (r zz En u v dF dG : ℝ) (hr : 0 < r) (hzz : 0 < zz) (hEn : 0 < En)
    (edF : dF = (-v) / r + (1 - En - zz / r) * u) (edG : dG = u / r + (1 + En + zz / r) * v) :
    2 * v * dG + 2 * u * dF = 2 * (u ^ 2 + v ^ 2) - 2 * (En + zz / r) * (u ^ 2 - v ^ 2) := by
  subst edG edF
  ring

/-- If Tnext satisfies the hypervirial relation −(n + 1)Pn = 2Sn + 2Tnext, then −(n + 1)Sn − 2Pn − 2En·Tnext − 2zz·Tn equals ((n + 1)En − 2)Pn + (2En − n − 1)Sn − 2zz·Tn, which contains only moments of order n. -/
theorem elimination_of_next_order_moment (n zz En Pn Sn Tn Tnext : ℝ) (hn : 0 < n) (hzz : 0 < zz) (hEn : 0 < En)
    (eTnext : Tnext = ((-(n + 1)) * Pn - 2 * Sn) / 2) :
    (-(n + 1)) * Sn - 2 * Pn - 2 * En * Tnext - 2 * zz * Tn = ((n + 1) * En - 2) * Pn + (2 * En - n - 1) * Sn - 2 * zz * Tn := by
  subst eTnext
  ring

end RadialDiracEquationsForCoulombS
